import Mathlib

/-!
# Kissinger analysis of crystallisation for Arrhenius and Vogel–Fulcher–Tammann rate laws

A film heated at constant rate φ crystallises by first-order kinetics with rate constant K(T). With g = d ln K/dT, the signal peaks where φ = Φ(T) = K/g. The Kissinger plot shows y = ln(Φ/T²) against 1/T at the peak. The local activation energy is E_loc = kk·T²·g and the apparent energy is E_app = kk·T²·dy/dT, where kk is Boltzmann's constant.

The Arrhenius law is K = k0·exp(−en/(kk·tt)), with prefactor k0, activation energy en and absolute temperature tt. The Vogel–Fulcher–Tammann (VFT) law is K = k0·exp(−bb/th), with constant temperatures bb and t0, and th = T − t0, so derivatives in th are temperature derivatives. All parameters are positive.

For the fragility index m = d(log₁₀τ)/dr at r = 1, the relaxation time τ is proportional to 1/K, r = T_g/T, and t0 + th is the glass temperature T_g.
-/

open Real

namespace KissingerAnalysisOfCrystallisationForArrhenius

/-- For the Arrhenius law, the heating rate Φ = K/g that puts the peak at tt satisfies Φ/tt² = (kk·k0/en)·exp(−en/(kk·tt)). -/
theorem arrhenius_peak_rate_over_temperature_sq (k0 kk en tt : ℝ) (hk0 : 0 < k0) (hkk : 0 < kk) (hen : 0 < en) (htt : 0 < tt)
    (hne : deriv (fun tt ↦ log (k0 * exp ((-en) / (kk * tt)))) tt ≠ 0) :
    k0 * exp ((-en) / (kk * tt)) / deriv (fun tt ↦ log (k0 * exp ((-en) / (kk * tt)))) tt / tt ^ 2 = kk * k0 / en * exp ((-en) / (kk * tt)) := by
  have hder : HasDerivAt (fun tt ↦ log (k0 * exp ((-en) / (kk * tt)))) _ tt :=
    (((hasDerivAt_const _ (-en)).fun_div ((hasDerivAt_id' _).const_mul kk) (by positivity)).exp.const_mul k0).log (by positivity)
  rw [hder.deriv]
  grind

/-- For the VFT law, the local activation energy at T = t0 + th is E_loc = kk·bb·T²/th². -/
theorem vft_local_activation_energy (th t0 bb k0 kk : ℝ) (hth : 0 < th) (ht0 : 0 < t0) (hbb : 0 < bb) (hk0 : 0 < k0)
    (hkk : 0 < kk) :
    kk * (t0 + th) ^ 2 * deriv (fun th ↦ log (k0 * exp ((-bb) / th))) th = kk * bb * (t0 + th) ^ 2 / th ^ 2 := by
  have hder : HasDerivAt (fun th ↦ log (k0 * exp ((-bb) / th))) _ th :=
    (((hasDerivAt_const _ (-bb)).fun_div (hasDerivAt_id' _) (by positivity)).exp.const_mul k0).log (by positivity)
  rw [hder.deriv]
  field_simp
  ring

/-- With ln τ equal to bb/(T_g/r − t0) up to a constant, the fragility index is m = m₀/(1 − t0/T_g), where m₀ = bb/(th·ln 10) and T_g = t0 + th. -/
theorem vft_fragility_index (th t0 bb : ℝ) (hth : 0 < th) (ht0 : 0 < t0) (hbb : 0 < bb) (hne : log 10 ≠ 0)
    (hne1 : (t0 + th) / 1 - t0 ≠ 0) (hne2 : 1 - t0 / (t0 + th) ≠ 0) (hne3 : th * log 10 ≠ 0) :
    deriv (fun r ↦ bb / ((t0 + th) / r - t0)) 1 / log 10 = bb / (th * log 10) / (1 - t0 / (t0 + th)) := by
  have hder : HasDerivAt (fun r ↦ bb / ((t0 + th) / r - t0)) _ 1 :=
    (hasDerivAt_const _ bb).fun_div (((hasDerivAt_const _ (t0 + th)).fun_div (hasDerivAt_id' _) (by positivity)).sub_const t0) (by positivity)
  rw [hder.deriv]
  grind

/-- At fixed t0 and glass temperature, the VFT fragility index m satisfies bb·d(ln m)/d(bb) = 1. -/
theorem vft_fragility_log_derivative_in_bb (th t0 bb : ℝ) (hth : 0 < th) (ht0 : 0 < t0) (hbb : 0 < bb)
    (hne : 1 - t0 / (t0 + th) ≠ 0) (hne1 : th * log 10 ≠ 0) :
    bb * deriv (fun bb ↦ log (bb / (th * log 10) / (1 - t0 / (t0 + th)))) bb = 1 := by
  have hder : HasDerivAt (fun bb ↦ log (bb / (th * log 10) / (1 - t0 / (t0 + th)))) _ bb :=
    (((hasDerivAt_id' _).div_const (th * log 10)).div_const (1 - t0 / (t0 + th))).log (by positivity)
  rw [hder.deriv]
  grind

/-- For the VFT law, the heating rate Φ = K/g that puts the peak at t0 + th is (k0/bb)·th²·exp(−bb/th). -/
theorem vft_peak_heating_rate (th bb k0 : ℝ) (hth : 0 < th) (hbb : 0 < bb) (hk0 : 0 < k0)
    (hne : deriv (fun th ↦ log (k0 * exp ((-bb) / th))) th ≠ 0) :
    k0 * exp ((-bb) / th) / deriv (fun th ↦ log (k0 * exp ((-bb) / th))) th = k0 / bb * th ^ 2 * exp ((-bb) / th) := by
  have hder : HasDerivAt (fun th ↦ log (k0 * exp ((-bb) / th))) _ th :=
    (((hasDerivAt_const _ (-bb)).fun_div (hasDerivAt_id' _) (by positivity)).exp.const_mul k0).log (by positivity)
  rw [hder.deriv]
  grind

/-- The logarithm of the VFT heating rate Φ has derivative (bb + 2·th)/th² with respect to the peak temperature. -/
theorem vft_peak_heating_rate_log_derivative (th bb k0 : ℝ) (hth : 0 < th) (hbb : 0 < bb) (hk0 : 0 < k0) :
    deriv (fun th ↦ log (k0 / bb * th ^ 2 * exp ((-bb) / th))) th = (bb + 2 * th) / th ^ 2 := by
  have hder : HasDerivAt (fun th ↦ log (k0 / bb * th ^ 2 * exp ((-bb) / th))) _ th :=
    ((((hasDerivAt_id' _).fun_pow 2).const_mul (k0 / bb)).fun_mul ((hasDerivAt_const _ (-bb)).fun_div (hasDerivAt_id' _) (by positivity)).exp).log (by positivity)
  rw [hder.deriv]
  field_simp
  ring

/-- The logarithm of the VFT local activation energy has temperature derivative −2·t0/(T·th), where T = t0 + th. -/
theorem vft_local_energy_log_derivative (th t0 bb kk : ℝ) (hth : 0 < th) (ht0 : 0 < t0) (hbb : 0 < bb) (hkk : 0 < kk) :
    deriv (fun th ↦ log (kk * bb * (t0 + th) ^ 2 / th ^ 2)) th = (-2) * t0 / ((t0 + th) * th) := by
  have hder : HasDerivAt (fun th ↦ log (kk * bb * (t0 + th) ^ 2 / th ^ 2)) _ th :=
    (((((hasDerivAt_id' _).const_add t0).fun_pow 2).const_mul (kk * bb)).fun_div ((hasDerivAt_id' _).fun_pow 2) (by positivity)).log (by positivity)
  rw [hder.deriv]
  field_simp
  ring

/-- For the VFT law, the expression E_loc − kk·T²·d(ln E_loc)/dT for the apparent energy equals kk·(bb·T²/th² + 2·t0·T/th), where T = t0 + th. -/
theorem vft_apparent_energy_from_local_energy (th t0 bb kk : ℝ) (hth : 0 < th) (ht0 : 0 < t0) (hbb : 0 < bb) (hkk : 0 < kk) :
    kk * bb * (t0 + th) ^ 2 / th ^ 2 - kk * (t0 + th) ^ 2 * deriv (fun th ↦ log (kk * bb * (t0 + th) ^ 2 / th ^ 2)) th = kk * (bb * (t0 + th) ^ 2 / th ^ 2 + 2 * t0 * (t0 + th) / th) := by
  have hder : HasDerivAt (fun th ↦ log (kk * bb * (t0 + th) ^ 2 / th ^ 2)) _ th :=
    (((((hasDerivAt_id' _).const_add t0).fun_pow 2).const_mul (kk * bb)).fun_div ((hasDerivAt_id' _).fun_pow 2) (by positivity)).log (by positivity)
  rw [hder.deriv]
  field_simp
  ring

/-- For the VFT law, the apparent energy kk·T²·dy/dT obtained from the Kissinger ordinate y = ln(Φ/T²) equals kk·(bb·T²/th² + 2·t0·T/th) at the peak temperature T = t0 + th. -/
theorem vft_apparent_energy_from_kissinger_slope (th t0 bb k0 kk : ℝ) (hth : 0 < th) (ht0 : 0 < t0) (hbb : 0 < bb) (hk0 : 0 < k0)
    (hkk : 0 < kk) :
    kk * (t0 + th) ^ 2 * deriv (fun th ↦ log (k0 / bb * th ^ 2 * exp ((-bb) / th) / (t0 + th) ^ 2)) th = kk * (bb * (t0 + th) ^ 2 / th ^ 2 + 2 * t0 * (t0 + th) / th) := by
  have hder : HasDerivAt (fun th ↦ log (k0 / bb * th ^ 2 * exp ((-bb) / th) / (t0 + th) ^ 2)) _ th :=
    (((((hasDerivAt_id' _).fun_pow 2).const_mul (k0 / bb)).fun_mul ((hasDerivAt_const _ (-bb)).fun_div (hasDerivAt_id' _) (by positivity)).exp).fun_div (((hasDerivAt_id' _).const_add t0).fun_pow 2) (by positivity)).log (by positivity)
  rw [hder.deriv]
  field_simp
  ring

/-- The derivative of the VFT apparent energy with respect to the peak temperature T = t0 + th is −2·kk·t0·(bb·T/th + t0)/th². -/
theorem vft_apparent_energy_temperature_derivative (th t0 bb kk : ℝ) (hth : 0 < th) (ht0 : 0 < t0) (hbb : 0 < bb) (hkk : 0 < kk) :
    deriv (fun th ↦ kk * (bb * (t0 + th) ^ 2 / th ^ 2 + 2 * t0 * (t0 + th) / th)) th = (-2) * kk * t0 * (bb * (t0 + th) / th + t0) / th ^ 2 := by
  have hder : HasDerivAt (fun th ↦ kk * (bb * (t0 + th) ^ 2 / th ^ 2 + 2 * t0 * (t0 + th) / th)) _ th :=
    ((((((hasDerivAt_id' _).const_add t0).fun_pow 2).const_mul bb).fun_div ((hasDerivAt_id' _).fun_pow 2) (by positivity)).fun_add ((((hasDerivAt_id' _).const_add t0).const_mul (2 * t0)).fun_div (hasDerivAt_id' _) (by positivity))).const_mul kk
  rw [hder.deriv]
  field_simp
  ring

end KissingerAnalysisOfCrystallisationForArrhenius
